import Mathlib

/-!
# One-loop flow of the disorder strength at a Dirac node

Non-interacting electrons at an isotropic Dirac node with velocity v and momentum cutoff Λ move in a Gaussian, delta-correlated potential of strength γ. The dimension is d = 2 + ε, and ep stands for ε > 0. D is the dimensionless disorder strength Δ = γ K_d Λ^ε/(ħv)², where K_d is the area of the unit sphere divided by (2π)^d.

The one-loop result is taken as a premise: removing a thin momentum shell of logarithmic thickness s = dl leaves γ fixed, replaces Λ by Λ exp(−s), and replaces v by v(1 − D s). The disorder strength thus changes from D to D exp(−ep s)/(1 − D s)². Its derivative with respect to s at s = 0 is the flow rate dΔ/dl. The first theorem differentiates with respect to s, the second with respect to D.
-/

open Real

namespace OneLoopFlowOfTheDisorder

/-- For Δ > 0 and ε > 0, the disorder strength after removal of a shell, Δ exp(−εs)/(1 − Δs)², has derivative −εΔ + 2Δ² with respect to the shell thickness s at s = 0. -/
theorem one_loop_disorder_flow_rate (D ep : ℝ) (hD : 0 < D) (hep : 0 < ep) (hne : (1 - D * 0) ^ 2 ≠ 0) :
    deriv (fun s ↦ D * exp ((-ep) * s) / (1 - D * s) ^ 2) 0 = (-ep) * D + 2 * D ^ 2 := by
  have hder : HasDerivAt (fun s ↦ D * exp ((-ep) * s) / (1 - D * s) ^ 2) _ 0 :=
    (((hasDerivAt_id' _).const_mul (-ep)).exp.const_mul D).fun_div ((((hasDerivAt_id' _).const_mul D).const_sub 1).fun_pow 2) (by positivity)
  rw [hder.deriv]
  simp
  ring

/-- For ε > 0, the derivative of the flow rate −εΔ + 2Δ² with respect to Δ equals ε at the fixed point Δ = ε/2. -/
theorem flow_slope_at_fixed_point_eq_epsilon (ep : ℝ) (hep : 0 < ep) :
    deriv (fun D ↦ (-ep) * D + 2 * D ^ 2) (ep / 2) = ep := by
  have hder : HasDerivAt (fun D ↦ (-ep) * D + 2 * D ^ 2) _ (ep / 2) :=
    ((hasDerivAt_id' _).const_mul (-ep)).fun_add (((hasDerivAt_id' _).fun_pow 2).const_mul 2)
  rw [hder.deriv]
  ring

end OneLoopFlowOfTheDisorder
